import Mathlib

/-!
# Ligand loss by a slowing electron in a three-level model

An electron slows down in an antimony phenyl carboxylate film, modelled by three equally spaced energy levels 0, 1, 2. It starts on level 0. Each inelastic collision moves it down one level and either removes a carboxylate ligand or causes another excitation. Counting ends on level 2.

In the first theorem, x is the path length, and a and b are the inelastic mean free paths on levels 0 and 1. For a ≠ b, the probabilities of occupying these levels are P₀ = exp(−x/a) and P₁ = b/(b − a) · (exp(−x/b) − exp(−x/a)).

In the second theorem, a and b are instead the probabilities that the collisions on levels 0 and 1 remove a ligand. These outcomes are independent, so exactly one ligand loss has probability W₁ = a + b − 2ab, and two losses have probability W₂ = ab.
-/

open Real

namespace LigandLossByASlowingElectron

/-- For positive, unequal mean free paths a and b and path length x > 0, the probability P₁ of being on level 1 satisfies the rate equation dP₁/dx = P₀/a − P₁/b. -/
theorem middle_level_probability_satisfies_rate_equation (x a b : ℝ) (hx : 0 < x) (ha : 0 < a) (hb : 0 < b) (hne : b - a ≠ 0) :
    deriv (fun x ↦ b / (b - a) * (exp ((-x) / b) - exp ((-x) / a))) x = exp ((-x) / a) / a - (exp ((-x) / b) - exp ((-x) / a)) / (b - a) := by
  have hder : HasDerivAt (fun x ↦ b / (b - a) * (exp ((-x) / b) - exp ((-x) / a))) _ x :=
    (((hasDerivAt_id' _).fun_neg.div_const b).exp.fun_sub ((hasDerivAt_id' _).fun_neg.div_const a).exp).const_mul (b / (b - a))
  rw [hder.deriv]
  field_simp
  ring

/-- The variance of the number of ligand losses, written as W₁ + 4W₂ − (W₁ + 2W₂)², equals the mean number of losses a + b minus the squared loss probabilities a² and b². -/
theorem ligand_loss_variance_eq_mean_sub_squared_probabilities (a b : ℝ) (ha : 0 < a) (hb : 0 < b) :
    a + b - 2 * a * b + 4 * a * b - (a + b - 2 * a * b + 2 * a * b) ^ 2 = a + b - a ^ 2 - b ^ 2 := by
  ring

end LigandLossByASlowingElectron
